import Mathlib

/-!
# Wafer count and kerf loss of a sliced ingot

A cylindrical ingot of length L is cut perpendicular to its axis into N wafers of equal as-sawn thickness t. Each full pass of the blade removes a slot of width k, the kerf. Both end faces are already finished, no wafer breaks, and the last pass may overlap the end face. The surplus is u = L + k − N(t + k), so the ingot length can be written as N(t + k) + u − k. The sawdust length is the sawdust volume divided by the ingot's cross-section. The wafer count before rounding down is (L + k)/(t + k); for a long ingot it is approximated by L/(t + k). The long-ingot kerf fraction, the share of the volume turned into sawdust, is k/(t + k).
-/

open Real

namespace WaferCountAndKerfLossOf

/-- For a surplus u of at most one kerf, the sawdust length is (N − 1)k + u. Its difference from the long-ingot kerf fraction times the ingot length is −(k − u)t/(t + k). -/
theorem sawdust_length_deviation_for_surplus_up_to_kerf (t k u N : ℝ) (ht : 0 < t) (hk : 0 < k) (hu : 0 < u) (hN : 0 < N) :
    (N - 1) * k + u - k * (N * (t + k) + u - k) / (t + k) = (-(k - u)) * t / (t + k) := by
  field_simp
  ring

/-- For a surplus u of at least one kerf, the sawdust length is Nk. Its difference from the long-ingot kerf fraction times the ingot length is −(u − k)k/(t + k). -/
theorem sawdust_length_deviation_for_surplus_from_kerf (t k u N : ℝ) (ht : 0 < t) (hk : 0 < k) (hu : 0 < u) (hN : 0 < N) :
    N * k - k * (N * (t + k) + u - k) / (t + k) = (-(u - k)) * k / (t + k) := by
  field_simp
  ring

/-- At zero kerf, the derivative of the unrounded wafer count with respect to the kerf is −(L − t)/t². -/
theorem deriv_unrounded_count_wrt_kerf_at_zero_kerf (L t : ℝ) (hL : 0 < L) (ht : 0 < t) (hne : t + 0 ≠ 0) :
    deriv (fun k ↦ (L + k) / (t + k)) 0 = (-(L - t)) / t ^ 2 := by
  have hder : HasDerivAt (fun k ↦ (L + k) / (t + k)) _ 0 :=
    ((hasDerivAt_id' _).const_add L).fun_div ((hasDerivAt_id' _).const_add t) (by positivity)
  rw [hder.deriv]
  ring

/-- At zero wafer thickness and fixed kerf, the derivative of the unrounded wafer count with respect to the thickness is −(1 + L/k)/k. -/
theorem deriv_unrounded_count_wrt_thickness_at_zero_thickness (L k : ℝ) (hL : 0 < L) (hk : 0 < k) (hne : 0 + k ≠ 0) :
    deriv (fun t ↦ (L + k) / (t + k)) 0 = (-(1 + L / k)) / k := by
  have hder : HasDerivAt (fun t ↦ (L + k) / (t + k)) _ 0 :=
    (hasDerivAt_const _ (L + k)).fun_div ((hasDerivAt_id' _).add_const k) (by positivity)
  rw [hder.deriv]
  field_simp
  ring

/-- The logarithmic slope of the long-ingot count L/(t + k) with respect to the kerf is minus the long-ingot kerf fraction. -/
theorem log_slope_long_ingot_count_wrt_kerf (L t k : ℝ) (hL : 0 < L) (ht : 0 < t) (hk : 0 < k) :
    k * deriv (fun k ↦ log (L / (t + k))) k = (-k) / (t + k) := by
  have hder : HasDerivAt (fun k ↦ log (L / (t + k))) _ k :=
    ((hasDerivAt_const _ L).fun_div ((hasDerivAt_id' _).const_add t) (by positivity)).log (by positivity)
  rw [hder.deriv]
  field_simp
  ring

/-- The logarithmic slope of the long-ingot count L/(t + k) with respect to the wafer thickness is minus the difference between one and the long-ingot kerf fraction. -/
theorem log_slope_long_ingot_count_wrt_thickness (L t k : ℝ) (hL : 0 < L) (ht : 0 < t) (hk : 0 < k) :
    t * deriv (fun t ↦ log (L / (t + k))) t = -(1 - k / (t + k)) := by
  have hder : HasDerivAt (fun t ↦ log (L / (t + k))) _ t :=
    ((hasDerivAt_const _ L).fun_div ((hasDerivAt_id' _).add_const k) (by positivity)).log (by positivity)
  rw [hder.deriv]
  field_simp
  ring

end WaferCountAndKerfLossOf
